import Mathlib

/-!
# Self-boosting of an isolated NAND channel

The floating, inverted channel of a NAND string lies above a uniformly doped p-type well. All control gates rise by the same swing dv, while the total electron charge of the channel and the charge on each floating gate stay fixed. The surface potential, measured from the neutral well, is the channel potential plus a constant band bending.

The body factor is gs = √(2qεN)/C, with elementary charge q, permittivity ε and acceptor density N of the well, and gate-to-channel capacitance C per area. The square root of the surface potential is w0 before the ramp and uf after it. Charge balance gives uf = −gs/2 + √((w0 + gs/2)² + dv). Where the initial surface potential itself is the variable, it is y0, so √y0 takes the place of w0, and the final root is called uy.
-/

open Real

namespace SelfBoostingOfAnIsolatedNand

/-- The derivative of the final surface potential with respect to the gate swing, at fixed initial surface potential, is 2·uf/(2·uf + gs). -/
theorem deriv_final_surface_potential_wrt_gate_swing (w0 gs dv uf : ℝ) (hw0 : 0 < w0) (hgs : 0 < gs) (hdv : 0 < dv) (hne : 2 * uf + gs ≠ 0)
    (euf : uf = (-gs) / 2 + √((w0 + gs / 2) ^ 2 + dv)) :
    deriv (fun dv ↦ ((-gs) / 2 + √((w0 + gs / 2) ^ 2 + dv)) ^ 2) dv = 2 * uf / (2 * uf + gs) := by
  subst euf
  have hder : HasDerivAt (fun dv ↦ ((-gs) / 2 + √((w0 + gs / 2) ^ 2 + dv)) ^ 2) _ dv :=
    ((((hasDerivAt_id' _).const_add ((w0 + gs / 2) ^ 2)).sqrt (by positivity)).const_add ((-gs) / 2)).fun_pow 2
  rw [hder.deriv]
  ring

/-- The derivative of the final surface potential with respect to the initial one, at fixed gate swing, is (2 + gs/√y0)/(2 + gs/uy). -/
theorem deriv_final_surface_potential_wrt_initial_surface_potential (gs dv y0 uy : ℝ) (hgs : 0 < gs) (hdv : 0 < dv) (hy0 : 0 < y0) (hne : 2 + gs / uy ≠ 0)
    (hne1 : uy ≠ 0) (euy : uy = (-gs) / 2 + √((√y0 + gs / 2) ^ 2 + dv)) :
    deriv (fun y0 ↦ ((-gs) / 2 + √((√y0 + gs / 2) ^ 2 + dv)) ^ 2) y0 = (2 + gs / √y0) / (2 + gs / uy) := by
  subst euy
  have hder : HasDerivAt (fun y0 ↦ ((-gs) / 2 + √((√y0 + gs / 2) ^ 2 + dv)) ^ 2) _ y0 :=
    (((((((hasDerivAt_id' _).sqrt (by positivity)).add_const (gs / 2)).fun_pow 2).add_const dv).sqrt (by positivity)).const_add ((-gs) / 2)).fun_pow 2
  rw [hder.deriv]
  grind

end SelfBoostingOfAnIsolatedNand
